import Mathlib

/-!
# Chamber pressure under a throttle valve: static gain, step response and series pumping speed

A chamber of fixed volume vol holds a uniform, isothermal ideal gas, fed at constant throughput thr and pumped through a throttle valve at position x. Its pressure P obeys vol·dP/dt = thr − S·P, with t time and S the effective pumping speed. The steady pressure is thr/S.

The first three theorems take S(x) = al·x + be·x², with constant coefficients al and be. At t = 0, from steady state, the valve jumps from x to x + u; sx0 = S(x), sx1 = S(x + u), and pstep is the pressure at time t.

In the last theorem al·x + be·x² is instead the valve conductance C(x), and sx0 = C(x). The valve is in series with a pump of constant speed sp, giving S = C·sp/(C + sp).

Throughout, x, t, vol, thr, al, be and sp are positive.
-/

open Real

namespace ChamberPressureUnderAThrottleValve

/-- For S(x) = al·x + be·x², the derivative of the steady pressure thr/S(x) with respect to valve position is the static gain K = −thr·S′(x)/sx0², where S′(x) = al + 2·be·x. -/
theorem static_gain_eq_slope_of_steady_pressure (x thr al be sx0 : ℝ) (hx : 0 < x) (hthr : 0 < thr) (hal : 0 < al) (hbe : 0 < be)
    (esx0 : sx0 = al * x + be * x ^ 2) :
    deriv (fun x ↦ thr / (al * x + be * x ^ 2)) x = (-thr) * (al + 2 * be * x) / sx0 ^ 2 := by
  subst esx0
  have hder : HasDerivAt (fun x ↦ thr / (al * x + be * x ^ 2)) _ x :=
    (hasDerivAt_const _ thr).fun_div (((hasDerivAt_id' _).const_mul al).fun_add (((hasDerivAt_id' _).fun_pow 2).const_mul be)) (by positivity)
  rw [hder.deriv]
  ring

/-- For an opening step u > 0 with the quadratic speed law, the pressure pstep = thr/sx1 + (thr/sx0 − thr/sx1)·exp(−sx1·t/vol) satisfies the gas balance vol·dP/dt = thr − sx1·P at every t > 0. -/
theorem finite_step_response_satisfies_gas_balance (x u t vol thr al be sx0 sx1 pstep : ℝ) (hx : 0 < x) (hu : 0 < u) (ht : 0 < t)
    (hvol : 0 < vol) (hthr : 0 < thr) (hal : 0 < al) (hbe : 0 < be)
    (esx0 : sx0 = al * x + be * x ^ 2) (esx1 : sx1 = al * (x + u) + be * (x + u) ^ 2)
    (epstep : pstep = thr / sx1 + (thr / sx0 - thr / sx1) * exp ((-sx1) * t / vol)) :
    vol * deriv (fun t ↦ thr / (al * (x + u) + be * (x + u) ^ 2) + (thr / (al * x + be * x ^ 2) - thr / (al * (x + u) + be * (x + u) ^ 2)) * exp ((-(al * (x + u) + be * (x + u) ^ 2)) * t / vol)) t = thr - sx1 * pstep := by
  subst epstep esx1 esx0
  have hder : HasDerivAt (fun t ↦ thr / (al * (x + u) + be * (x + u) ^ 2) + (thr / (al * x + be * x ^ 2) - thr / (al * (x + u) + be * (x + u) ^ 2)) * exp ((-(al * (x + u) + be * (x + u) ^ 2)) * t / vol)) _ t :=
    ((((hasDerivAt_id' _).const_mul (-(al * (x + u) + be * (x + u) ^ 2))).div_const vol).exp.const_mul (thr / (al * x + be * x ^ 2) - thr / (al * (x + u) + be * (x + u) ^ 2))).const_add (thr / (al * (x + u) + be * (x + u) ^ 2))
  rw [hder.deriv]
  field_simp
  ring

/-- For the quadratic speed law, the derivative of the finite-step pressure at time t with respect to the step height u, taken at u = 0, is K·(1 − exp(−t/τ)). Here K = −thr·(al + 2·be·x)/sx0² is the static gain and τ = vol/sx0 the time constant. -/
theorem finite_step_response_linearises_to_first_order_lag (x t vol thr al be sx0 : ℝ) (hx : 0 < x) (ht : 0 < t) (hvol : 0 < vol) (hthr : 0 < thr)
    (hal : 0 < al) (hbe : 0 < be) (hne : al * (x + 0) + be * (x + 0) ^ 2 ≠ 0)
    (esx0 : sx0 = al * x + be * x ^ 2) :
    deriv (fun u ↦ thr / (al * (x + u) + be * (x + u) ^ 2) + (thr / (al * x + be * x ^ 2) - thr / (al * (x + u) + be * (x + u) ^ 2)) * exp ((-(al * (x + u) + be * (x + u) ^ 2)) * t / vol)) 0 = (-thr) * (al + 2 * be * x) / sx0 ^ 2 * (1 - exp ((-sx0) * t / vol)) := by
  subst esx0
  have hder : HasDerivAt (fun u ↦ thr / (al * (x + u) + be * (x + u) ^ 2) + (thr / (al * x + be * x ^ 2) - thr / (al * (x + u) + be * (x + u) ^ 2)) * exp ((-(al * (x + u) + be * (x + u) ^ 2)) * t / vol)) _ 0 :=
    ((hasDerivAt_const _ thr).fun_div ((((hasDerivAt_id' _).const_add x).const_mul al).fun_add ((((hasDerivAt_id' _).const_add x).fun_pow 2).const_mul be)) (by positivity)).fun_add ((((hasDerivAt_const _ thr).fun_div ((((hasDerivAt_id' _).const_add x).const_mul al).fun_add ((((hasDerivAt_id' _).const_add x).fun_pow 2).const_mul be)) (by positivity)).const_sub (thr / (al * x + be * x ^ 2))).fun_mul ((((((hasDerivAt_id' _).const_add x).const_mul al).fun_add ((((hasDerivAt_id' _).const_add x).fun_pow 2).const_mul be)).fun_neg.mul_const t).div_const vol).exp)
  rw [hder.deriv]
  ring

/-- For a valve of conductance C(x) = al·x + be·x² in series with a pump of speed sp, the derivative of the effective speed C·sp/(C + sp) with respect to valve position is C′(x)·(sp/(C(x) + sp))², where C′(x) = al + 2·be·x. -/
theorem slope_of_series_pumping_speed (x al be sp sx0 : ℝ) (hx : 0 < x) (hal : 0 < al) (hbe : 0 < be) (hsp : 0 < sp)
    (esx0 : sx0 = al * x + be * x ^ 2) :
    deriv (fun x ↦ (al * x + be * x ^ 2) * sp / (al * x + be * x ^ 2 + sp)) x = (al + 2 * be * x) * (sp / (sx0 + sp)) ^ 2 := by
  subst esx0
  have hder : HasDerivAt (fun x ↦ (al * x + be * x ^ 2) * sp / (al * x + be * x ^ 2 + sp)) _ x :=
    ((((hasDerivAt_id' _).const_mul al).fun_add (((hasDerivAt_id' _).fun_pow 2).const_mul be)).mul_const sp).fun_div ((((hasDerivAt_id' _).const_mul al).fun_add (((hasDerivAt_id' _).fun_pow 2).const_mul be)).add_const sp) (by positivity)
  rw [hder.deriv]
  field_simp
  ring

end ChamberPressureUnderAThrottleValve
